import Mathlib

/-!
# Hole recombination at a small oxide precipitate in silicon

A spherical oxide precipitate of radius b lies in n-type silicon below a Schottky contact that collects holes generated by an electron beam. Holes diffuse with the coefficient Dif and recombine at the precipitate surface with the recombination velocity Srv. The radius is small against the diffusion length and against the distances to the source and the depletion edge, and volume recombination close to the sphere is neglected. The distance from the centre of the sphere is r. The recombination strength gs is the number of holes lost at the surface per unit time, divided by the excess hole density that would exist at the centre without the precipitate. The contrast cc is the current loss divided by the current without the precipitate, and cs is its limit for Srv → ∞ at fixed radius and position. To leading order in the radius, Srv = (Dif/b)·cc/(cs − cc).
-/

open Real

namespace HoleRecombinationAtASmallOxide

/-- The hole density around the precipitate, relative to its undisturbed value, is 1 − g/(4π·Dif·r) with g = 4πb²·Srv/(1 + Srv·b/Dif). At r = b, Dif times its derivative with respect to r equals Srv times its value. -/
theorem hole_density_satisfies_surface_recombination_condition (b Dif Srv : ℝ) (hb : 0 < b) (hDif : 0 < Dif) (hSrv : 0 < Srv) :
    Dif * deriv (fun r ↦ 1 - 4 * π * b ^ 2 * Srv / (1 + Srv * b / Dif) / (4 * π * Dif * r)) b = Srv * (1 - 4 * π * b ^ 2 * Srv / (1 + Srv * b / Dif) / (4 * π * Dif * b)) := by
  have hder : HasDerivAt (fun r ↦ 1 - 4 * π * b ^ 2 * Srv / (1 + Srv * b / Dif) / (4 * π * Dif * r)) _ b :=
    ((hasDerivAt_const _ (4 * π * b ^ 2 * Srv / (1 + Srv * b / Dif))).fun_div ((hasDerivAt_id' _).const_mul (4 * π * Dif)) (by positivity)).const_sub 1
  rw [hder.deriv]
  field_simp
  ring

/-- The reciprocal of the recombination strength gs is the sum of a surface recombination term 1/(4πb²·Srv) and a diffusion term 1/(4π·Dif·b). -/
theorem reciprocal_strength_eq_surface_term_add_diffusion_term (b Dif Srv gs : ℝ) (hb : 0 < b) (hDif : 0 < Dif) (hSrv : 0 < Srv)
    (egs : gs = 4 * π * b ^ 2 * Srv / (1 + Srv * b / Dif)) :
    1 / gs = 1 / (4 * π * b ^ 2 * Srv) + 1 / (4 * π * Dif * b) := by
  subst egs
  field_simp

/-- The derivative of cc/(cs − cc) with respect to the contrast cc, multiplied by cs − cc, equals cs/(cs − cc). This product is the relative change of cc/(cs − cc) per relative change of cc, for small changes at fixed cs. -/
theorem relative_sensitivity_of_contrast_ratio (cc cs : ℝ) (hcc : 0 < cc) (hcs : 0 < cs) (hne : cs - cc ≠ 0) :
    deriv (fun cc ↦ cc / (cs - cc)) cc * (cs - cc) = cs / (cs - cc) := by
  have hder : HasDerivAt (fun cc ↦ cc / (cs - cc)) _ cc :=
    (hasDerivAt_id' _).fun_div ((hasDerivAt_id' _).const_sub cs) hne
  rw [hder.deriv]
  field_simp
  ring

end HoleRecombinationAtASmallOxide
